import Mathlib

/-!
# Self-heating of a metal line under pulsed current

A metal line of cross-section A carries rectangular pulses of peak current density j. It loses heat through a dielectric of conductivity κ to a plane sink. Its temperature rise θ is uniform, its resistivity is ρ₀(1 + βθ), and its heat loss per length is θ/R. Its thermal time is τ = CR, with C the heat capacity per length.

The dielectric's temperature field comes from a line source of power P per length at height d and an opposite image at −d; y is height above the sink and xr the coordinate along the sink, across the line.

Further, bs is β, pp is the temperature p = j²ρ₀AR, tt is the time since the pulse began divided by τ, th0 is the rise at that beginning, rs is the duty r, ee is ε = period/τ, and ss is θ.
-/

open Real

namespace SelfHeatingOfAMetalLine

/-- The field of the source and its image, written as κ/P times the temperature rise, has the y-derivative d/(π(xr² + d²)) at y = 0. This is the heat flux into the sink divided by P. -/
theorem image_source_heat_flux_at_sink (xr d : ℝ) (hd : 0 < d) (hne : xr ^ 2 + (0 - d) ^ 2 ≠ 0)
    (hne1 : π * (xr ^ 2 + d ^ 2) ≠ 0) :
    deriv (fun y ↦ log ((xr ^ 2 + (y + d) ^ 2) / (xr ^ 2 + (y - d) ^ 2)) / (4 * π)) 0 = d / (π * (xr ^ 2 + d ^ 2)) := by
  have hder : HasDerivAt (fun y ↦ log ((xr ^ 2 + (y + d) ^ 2) / (xr ^ 2 + (y - d) ^ 2)) / (4 * π)) _ 0 :=
    ((((((hasDerivAt_id' _).add_const d).fun_pow 2).const_add (xr ^ 2)).fun_div ((((hasDerivAt_id' _).sub_const d).fun_pow 2).const_add (xr ^ 2)) (by positivity)).log (by positivity)).div_const (4 * π)
  rw [hder.deriv]
  field_simp
  ring

/-- For βp ≠ 1, the rise θ = th0·exp(−(1 − βp)·tt) + p·(1 − exp(−(1 − βp)·tt))/(1 − βp) satisfies the heat balance during a pulse, dθ/d(tt) = p − (1 − βp)θ. -/
theorem pulse_temperature_rise_satisfies_heat_balance (pp bs tt th0 : ℝ) (hpp : 0 < pp) (hbs : 0 < bs) (htt : 0 < tt) (hth0 : 0 < th0)
    (hne : 1 - bs * pp ≠ 0) :
    deriv (fun tt ↦ th0 * exp ((-(1 - bs * pp)) * tt) + pp * (1 - exp ((-(1 - bs * pp)) * tt)) / (1 - bs * pp)) tt = pp - (1 - bs * pp) * (th0 * exp ((-(1 - bs * pp)) * tt) + pp * (1 - exp ((-(1 - bs * pp)) * tt)) / (1 - bs * pp)) := by
  have hder : HasDerivAt (fun tt ↦ th0 * exp ((-(1 - bs * pp)) * tt) + pp * (1 - exp ((-(1 - bs * pp)) * tt)) / (1 - bs * pp)) _ tt :=
    (((hasDerivAt_id' _).const_mul (-(1 - bs * pp))).exp.const_mul th0).fun_add (((((hasDerivAt_id' _).const_mul (-(1 - bs * pp))).exp.const_sub 1).const_mul pp).div_const (1 - bs * pp))
  rw [hder.deriv]
  field_simp
  ring

/-- The thermal relaxation exponents of a pulse, (1 − βp)rε, and of the following pause, (1 − r)ε, add up to (1 − rβp)ε. -/
theorem pulse_and_pause_exponents_sum (pp bs ee rs : ℝ) (hpp : 0 < pp) (hbs : 0 < bs) (hee : 0 < ee) (hrs : 0 < rs) :
    (1 - bs * pp) * rs * ee + (1 - rs) * ee = (1 - rs * bs * pp) * ee := by
  ring

/-- For positive β and θ, the temperature rise divided by the relative resistivity, θ/(1 + βθ), has the derivative 1/(1 + βθ)² with respect to θ. -/
theorem deriv_rise_over_relative_resistivity (bs ss : ℝ) (hbs : 0 < bs) (hss : 0 < ss) :
    deriv (fun ss ↦ ss / (1 + bs * ss)) ss = 1 / (1 + bs * ss) ^ 2 := by
  have hder : HasDerivAt (fun ss ↦ ss / (1 + bs * ss)) _ ss :=
    (hasDerivAt_id' _).fun_div (((hasDerivAt_id' _).const_mul bs).const_add 1) (by positivity)
  rw [hder.deriv]
  ring

end SelfHeatingOfAMetalLine
